import Mathlib

/-!
# Injection efficiency and bandwidth of a direct-injection pixel

A photodiode feeds the source of a MOSFET in weak inversion and saturation. Up to a constant factor, the transistor current is exp(((vg−vb)/nn−(vs−vb))/u), with gate, source and bulk voltages vg, vs, vb, thermal voltage u and constant slope factor nn. The injection efficiency is the fraction of a small photocurrent change passing through the transistor. g is the source conductance, r the diode's dynamic resistance, cc the constant source-node capacitance and t time.

At reverse bias V, with x = exp(−V/u), the transistor carries a·x and an ideal diode p+b(1−x). Here a is the transistor current at zero bias, b the diode's saturation current and p the photocurrent. In the last theorem, a is instead the final transistor current after a photocurrent step, d the final minus the initial current, and tt the time constant.
-/

open Real

namespace InjectionEfficiencyAndBandwidthOfA

/-- At fixed gate and bulk, the source conductance, minus the derivative of the current with respect to the source voltage, equals the current divided by the thermal voltage u. -/
theorem source_conductance_eq_current_div_thermal_voltage (u vs vg vb nn : ℝ) (hu : 0 < u) (hvs : 0 < vs) (hvg : 0 < vg) (hvb : 0 < vb)
    (hnn : 0 < nn) :
    -deriv (fun vs ↦ exp (((vg - vb) / nn - (vs - vb)) / u)) vs = exp (((vg - vb) / nn - (vs - vb)) / u) / u := by
  have hder : HasDerivAt (fun vs ↦ exp (((vg - vb) / nn - (vs - vb)) / u)) _ vs :=
    ((((hasDerivAt_id' _).sub_const vb).const_sub ((vg - vb) / nn)).div_const u).exp
  rw [hder.deriv]
  ring

/-- At fixed source and bulk, the derivative of the current with respect to the gate voltage equals the current divided by nn·u. -/
theorem gate_transconductance_eq_current_div_slope_factor_thermal_voltage (u vs vg vb nn : ℝ) (hu : 0 < u) (hvs : 0 < vs) (hvg : 0 < vg) (hvb : 0 < vb)
    (hnn : 0 < nn) :
    deriv (fun vg ↦ exp (((vg - vb) / nn - (vs - vb)) / u)) vg = exp (((vg - vb) / nn - (vs - vb)) / u) / (nn * u) := by
  have hder : HasDerivAt (fun vg ↦ exp (((vg - vb) / nn - (vs - vb)) / u)) _ vg :=
    (((((hasDerivAt_id' _).sub_const vb).div_const nn).sub_const (vs - vb)).div_const u).exp
  rw [hder.deriv]
  ring

/-- With the bulk tied to the source and the gate fixed, minus the derivative of the current with respect to the source voltage equals the current divided by nn·u. -/
theorem source_conductance_with_bulk_tied_to_source (u vs vg nn : ℝ) (hu : 0 < u) (hvs : 0 < vs) (hvg : 0 < vg) (hnn : 0 < nn) :
    -deriv (fun vs ↦ exp (((vg - vs) / nn - (vs - vs)) / u)) vs = exp ((vg - vs) / (nn * u)) / (nn * u) := by
  have hder : HasDerivAt (fun vs ↦ exp (((vg - vs) / nn - (vs - vs)) / u)) _ vs :=
    (((((hasDerivAt_id' _).const_sub vg).div_const nn).fun_sub ((hasDerivAt_id' _).fun_sub (hasDerivAt_id' _))).div_const u).exp
  rw [hder.deriv]
  ring

/-- The low-frequency efficiency g·r/(1 + g·r) times the cutoff frequency (1 + g·r)/(2π·r·cc) equals g/(2π·cc), which does not contain the diode resistance. -/
theorem efficiency_bandwidth_product_independent_of_diode_resistance (g r cc : ℝ) (hg : 0 < g) (hr : 0 < r) (hcc : 0 < cc) :
    g * r / (1 + g * r) * (1 + g * r) / (2 * π * r * cc) = g / (2 * π * cc) := by
  field_simp

/-- The voltage change per unit photocurrent step, v(t) = −r/(1 + g·r)·(1 − exp(−t/τ)) with τ = r·cc/(1 + g·r), satisfies the linearised node equation cc·dv/dt = −(g + 1/r)·v − 1 for t > 0. -/
theorem step_response_solves_linearised_node_equation (g r cc t : ℝ) (hg : 0 < g) (hr : 0 < r) (hcc : 0 < cc) (ht : 0 < t) :
    cc * deriv (fun t ↦ (-r) / (1 + g * r) * (1 - exp ((-t) * (1 + g * r) / (r * cc)))) t = (g + 1 / r) * r / (1 + g * r) * (1 - exp ((-t) * (1 + g * r) / (r * cc))) - 1 := by
  have hder : HasDerivAt (fun t ↦ (-r) / (1 + g * r) * (1 - exp ((-t) * (1 + g * r) / (r * cc)))) _ t :=
    ((((hasDerivAt_id' _).fun_neg.mul_const (1 + g * r)).div_const (r * cc)).exp.const_sub 1).const_mul ((-r) / (1 + g * r))
  rw [hder.deriv]
  field_simp
  ring

/-- At x = (p + b)/(a + b), the transistor current a·x equals the photocurrent p plus the ideal diode's dark current b(1 − x). -/
theorem ideal_diode_steady_state_current_balance (a b p : ℝ) (ha : 0 < a) (hb : 0 < b) (hp : 0 < p) :
    a * (p + b) / (a + b) = p + b * (1 - (p + b) / (a + b)) := by
  field_simp
  ring

/-- The derivative of the steady transistor current a(p + b)/(a + b) with respect to the photocurrent p is (a/b)/(1 + a/b). This is the current-divider efficiency with a/b in the place of g·r. -/
theorem steady_current_slope_eq_current_divider (a b p : ℝ) (ha : 0 < a) (hb : 0 < b) (hp : 0 < p) :
    deriv (fun p ↦ a * (p + b) / (a + b)) p = a / b / (1 + a / b) := by
  have hder : HasDerivAt (fun p ↦ a * (p + b) / (a + b)) _ p :=
    (((hasDerivAt_id' _).add_const b).const_mul a).div_const (a + b)
  rw [hder.deriv]
  field_simp
  ring

/-- The node capacitance divided by the sum of the steady-state conductances of the transistor and the ideal diode equals cc·u/(p + b). This time constant does not contain the current a set by the gate. -/
theorem ideal_diode_time_constant_independent_of_gate_setting (u cc a b p : ℝ) (hu : 0 < u) (hcc : 0 < cc) (ha : 0 < a) (hb : 0 < b) (hp : 0 < p) :
    cc / (a * (p + b) / ((a + b) * u) + b * (p + b) / ((a + b) * u)) = cc * u / (p + b) := by
  field_simp

/-- For the logistic transient that starts at the current a − d and tends to a, the derivative of the current at time t with respect to the initial shortfall d, taken at d = 0, is −exp(−t/tt). -/
theorem logistic_transient_first_order_is_exponential (t tt a : ℝ) (ht : 0 < t) (htt : 0 < tt) (ha : 0 < a)
    (hne : 1 + (a / (a - 0) - 1) * exp ((-t) / tt) ≠ 0) (hne1 : a - 0 ≠ 0) :
    deriv (fun d ↦ a / (1 + (a / (a - d) - 1) * exp ((-t) / tt))) 0 = -exp ((-t) / tt) := by
  have hder : HasDerivAt (fun d ↦ a / (1 + (a / (a - d) - 1) * exp ((-t) / tt))) _ 0 :=
    (hasDerivAt_const _ a).fun_div (((((hasDerivAt_const _ a).fun_div ((hasDerivAt_id' _).const_sub a) (by positivity)).sub_const 1).mul_const (exp ((-t) / tt))).const_add 1) (by positivity)
  rw [hder.deriv]
  grind

end InjectionEfficiencyAndBandwidthOfA
